import Mathlib

/-!
# Ground bounce of simultaneously switching drivers with source feedback

N1 identical transistors switch together, sharing resistance-free ground pins of combined inductance L1, so the on-chip ground voltage (bounce) is V = L1·d(N1·I)/dt. Each conducting driver carries I = K1·(overdrive − lam1·V), with transconductance K1 and feedback factor lam1. The overdrive (gate voltage minus turn-on voltage) rises with slope s1 to D1, then stays constant. Currents start at zero. u1 is the time since turn-on or, in the post-ramp theorem, since the ramp's end, when the bounce is Vp1. The time constant is tau1 = N1·L1·K1·lam1; x1 is the time from turn-on to the ramp's end divided by tau1.

For two drivers on two pins, La is each pin's self-inductance, Ma the mutual inductance, d1 = La − Ma, tau2s = (La + Ma)·K1·lam1 the time constant, I2s the current per driver and V2s the bounce.
-/

open Real

namespace GroundBounceOfSimultaneouslySwitchingDrivers

/-- For two drivers on two pins, the current I2s = K1·s1·(u1 − tau2s·(1 − exp(−u1/tau2s))) and the bounce V2s = (La + Ma)·K1·s1·(1 − exp(−u1/tau2s)) satisfy the driver law I2s = K1·(s1·u1 − lam1·V2s). -/
theorem two_driver_current_and_bounce_satisfy_driver_law (u1 K1 s1 lam1 Ma d1 La tau2s I2s V2s : ℝ) (hu1 : 0 < u1) (hK1 : 0 < K1) (hs1 : 0 < s1)
    (hlam1 : 0 < lam1) (hMa : 0 < Ma) (hd1 : 0 < d1) (eLa : La = Ma + d1)
    (etau2s : tau2s = (La + Ma) * K1 * lam1)
    (eI2s : I2s = K1 * s1 * (u1 - tau2s * (1 - exp ((-u1) / tau2s))))
    (eV2s : V2s = (La + Ma) * K1 * s1 * (1 - exp ((-u1) / tau2s))) :
    K1 * (s1 * u1 - lam1 * V2s) = I2s := by
  subst eV2s eI2s etau2s eLa
  ring

/-- The expression for the current per driver in the two-driver circuit vanishes at turn-on. -/
theorem two_driver_current_zero_at_turn_on (K1 s1 lam1 Ma d1 : ℝ) (hK1 : 0 < K1) (hs1 : 0 < s1) (hlam1 : 0 < lam1) (hMa : 0 < Ma)
    (hd1 : 0 < d1) :
    K1 * s1 * (0 - (Ma + d1 + Ma) * K1 * lam1 * (1 - exp ((-0) / ((Ma + d1 + Ma) * K1 * lam1)))) = 0 := by
  norm_num

/-- The expression for the bounce of N1 drivers during the ramp, N1·L1·K1·s1·(1 − exp(−u1/tau1)), vanishes at turn-on, u1 = 0. -/
theorem bank_bounce_zero_at_turn_on (K1 s1 lam1 L1 N1 : ℝ) (hK1 : 0 < K1) (hs1 : 0 < s1) (hlam1 : 0 < lam1) (hL1 : 0 < L1)
    (hN1 : 0 < N1) :
    N1 * L1 * K1 * s1 * (1 - exp ((-0) / (N1 * L1 * K1 * lam1))) = 0 := by
  norm_num

/-- For two drivers and the combined pin inductance (La + Ma)/2, the expression for the bounce of the bank equals the two-driver bounce V2s. -/
theorem bank_bounce_reduces_to_two_driver_bounce (u1 K1 s1 lam1 Ma d1 La tau2s V2s : ℝ) (hu1 : 0 < u1) (hK1 : 0 < K1) (hs1 : 0 < s1)
    (hlam1 : 0 < lam1) (hMa : 0 < Ma) (hd1 : 0 < d1) (eLa : La = Ma + d1)
    (etau2s : tau2s = (La + Ma) * K1 * lam1)
    (eV2s : V2s = (La + Ma) * K1 * s1 * (1 - exp ((-u1) / tau2s))) :
    2 * ((La + Ma) / 2) * K1 * s1 * (1 - exp ((-u1) / (2 * ((La + Ma) / 2) * K1 * lam1))) = V2s := by
  subst eV2s etau2s eLa
  ring

/-- At the end of the ramp, a time x1·tau1 after turn-on, and with gate slope D1/(x1·tau1), the expression for the bounce of the bank equals (D1/lam1)·(1 − exp(−x1))/x1. -/
theorem bank_bounce_at_end_of_ramp (K1 lam1 L1 N1 x1 D1 tau1 : ℝ) (hK1 : 0 < K1) (hlam1 : 0 < lam1) (hL1 : 0 < L1)
    (hN1 : 0 < N1) (hx1 : 0 < x1) (hD1 : 0 < D1) (etau1 : tau1 = N1 * L1 * K1 * lam1) :
    N1 * L1 * K1 * (D1 / (x1 * tau1)) * (1 - exp ((-(x1 * (N1 * L1 * K1 * lam1))) / (N1 * L1 * K1 * lam1))) = D1 / lam1 * (1 - exp (-x1)) / x1 := by
  subst etau1
  field_simp

/-- With the overdrive held at D1 and u1 counted from the end of the ramp, the decaying bounce Vp1·exp(−u1/tau1) equals L1 times the time derivative of the total current that the driver law gives for this bounce. -/
theorem post_ramp_exponential_decay_satisfies_pin_equation (u1 K1 lam1 L1 N1 D1 Vp1 tau1 : ℝ) (hu1 : 0 < u1) (hK1 : 0 < K1) (hlam1 : 0 < lam1)
    (hL1 : 0 < L1) (hN1 : 0 < N1) (hD1 : 0 < D1) (hVp1 : 0 < Vp1)
    (etau1 : tau1 = N1 * L1 * K1 * lam1) :
    L1 * deriv (fun u1 ↦ N1 * K1 * (D1 - lam1 * Vp1 * exp ((-u1) / (N1 * L1 * K1 * lam1)))) u1 = Vp1 * exp ((-u1) / tau1) := by
  subst etau1
  have hder : HasDerivAt (fun u1 ↦ N1 * K1 * (D1 - lam1 * Vp1 * exp ((-u1) / (N1 * L1 * K1 * lam1)))) _ u1 :=
    ((((hasDerivAt_id' _).fun_neg.div_const (N1 * L1 * K1 * lam1)).exp.const_mul (lam1 * Vp1)).const_sub D1).const_mul (N1 * K1)
  rw [hder.deriv]
  field_simp

end GroundBounceOfSimultaneouslySwitchingDrivers
